import Mathlib

/-!
# Activity of InN in an AlInN Film

An Al₁₋ₛInₛN film is treated as a regular solution of InN and AlN at fixed temperature T. The symbol s is the mole fraction of InN in the film, so 1 − s is that of AlN. The symbol W is Ω/(RT), where Ω is the interaction parameter of the solution, taken as positive and independent of composition, and R is the gas constant. The activity coefficient of InN relative to pure InN is assumed to be exp(W(1 − s)²). The logarithm of the InN activity is therefore log s + W(1 − s)², with log the natural logarithm.
-/

open Real

namespace ActivityOfInnInAnAlinn

/-- The derivative of the logarithm of the InN activity with respect to the InN mole fraction s, at constant W, is (1 − 2Ws(1 − s))/s. -/
theorem deriv_log_inn_activity (s W : ℝ) (hs : 0 < s) (hW : 0 < W) :
    deriv (fun s ↦ log s + W * (1 - s) ^ 2) s = (1 - 2 * W * s * (1 - s)) / s := by
  have hder : HasDerivAt (fun s ↦ log s + W * (1 - s) ^ 2) _ s :=
    ((hasDerivAt_id' _).log (by positivity)).fun_add ((((hasDerivAt_id' _).const_sub 1).fun_pow 2).const_mul W)
  rw [hder.deriv]
  field_simp
  ring

/-- The product of the InN and AlN mole fractions equals one quarter minus the square of the difference between the InN mole fraction and one half. -/
theorem mole_fraction_product_eq_quarter_sub_sq (s : ℝ) (hs : 0 < s) :
    s * (1 - s) = 1 / 4 - (s - 1 / 2) ^ 2 := by
  ring

end ActivityOfInnInAnAlinn
